import Mathlib

/-!
# Bond charges of a mixed plane at the GaP/Si(001) interface

Gallium phosphide lies on Si(001), and the first plane of the film is mixed with silicon. Every atom of this plane has two bonds down to silicon and two bonds up to the next plane of the film. Each atom shares its valence electrons equally among four bonds, so silicon gives 1 electron per bond, gallium 3/4 and phosphorus 5/4. Every bond is filled with 2 electrons, and its net charge, in units of the elementary charge, is the sum of the two contributions minus 2. Si–Si and Ga–P bonds are neutral.

The number x is the fraction of phosphorus atoms in a plane of phosphorus and silicon that is followed by gallium. The number y is the fraction of gallium atoms in a plane of gallium and silicon that is followed by phosphorus.
-/

open Real

namespace BondChargesOfAMixedPlane

/-- For a mixed phosphorus–silicon plane between silicon and gallium, the charges of the Si–P and Si–Ga bonds add up to a mean of x − 1/2 elementary charges per atom of the plane. -/
theorem mean_charge_of_phosphorus_silicon_plane (x : ℝ) :
    2 * x * (1 + 5 / 4 - 2) + 2 * (1 - x) * (1 + 3 / 4 - 2) = x - 1 / 2 := by
  ring

/-- For a mixed gallium–silicon plane between silicon and phosphorus, the charges of the Si–Ga and Si–P bonds add up to a mean of 1/2 − y elementary charges per atom of the plane. -/
theorem mean_charge_of_gallium_silicon_plane (y : ℝ) :
    2 * y * (1 + 3 / 4 - 2) + 2 * (1 - y) * (1 + 5 / 4 - 2) = 1 / 2 - y := by
  ring

end BondChargesOfAMixedPlane
